import Mathlib

/-!
# Morse pair potential: derivatives for metastable and bound dimers

Two identical atoms of a dilute gas move classically at distance r on the Morse curve um = u(r) = Dm(ym² − 2ym), where ym = exp(−am(r − rm)). Dm is the depth, am the range parameter (an inverse length) and rm the equilibrium distance; these and r are positive. Primes denote d/dr.

At relative energy en > 0, motion requires G(r) = r²(en − u(r)) ≥ L²/2μ, with L the angular momentum and μ the reduced mass. Metastable pairs, trapped behind the centrifugal barrier, are located using Wm = um + r·u′/2 and ell = am·Dm·r³·ym(1 − ym).

The equilibrium constant for bound dimers is an integral over r. With xi = 1 − ym and pp = am·rm, its volume element satisfies r² dr = (rm²/am)·A(xi) dxi, where A(xi) = [1 − ln(1 − xi)/pp]²/(1 − xi).
-/

open Real

namespace MorsePairPotentialDerivativesForMetastable

/-- On the Morse curve, the derivative of G(r) = r²(en − u(r)) with respect to r at fixed energy en is 2r(en − Wm). -/
theorem morse_radial_function_deriv (r Dm am rm en ym um Wm : ℝ) (hr : 0 < r) (hDm : 0 < Dm) (ham : 0 < am) (hrm : 0 < rm)
    (hen : 0 < en) (eym : ym = exp ((-am) * (r - rm))) (eum : um = Dm * (ym ^ 2 - 2 * ym))
    (eWm : Wm = um + r * deriv (fun r ↦ Dm * ((exp ((-am) * (r - rm))) ^ 2 - 2 * exp ((-am) * (r - rm)))) r / 2) :
    deriv (fun r ↦ r ^ 2 * (en - Dm * ((exp ((-am) * (r - rm))) ^ 2 - 2 * exp ((-am) * (r - rm))))) r = 2 * r * (en - Wm) := by
  subst eWm eum eym
  have hder1 : HasDerivAt (fun r ↦ r ^ 2 * (en - Dm * ((exp ((-am) * (r - rm))) ^ 2 - 2 * exp ((-am) * (r - rm))))) _ r :=
    ((hasDerivAt_id' _).fun_pow 2).fun_mul (((((((hasDerivAt_id' _).sub_const rm).const_mul (-am)).exp.fun_pow 2).fun_sub ((((hasDerivAt_id' _).sub_const rm).const_mul (-am)).exp.const_mul 2)).const_mul Dm).const_sub en)
  have hder2 : HasDerivAt (fun r ↦ Dm * ((exp ((-am) * (r - rm))) ^ 2 - 2 * exp ((-am) * (r - rm)))) _ r :=
    (((((hasDerivAt_id' _).sub_const rm).const_mul (-am)).exp.fun_pow 2).fun_sub ((((hasDerivAt_id' _).sub_const rm).const_mul (-am)).exp.const_mul 2)).const_mul Dm
  rw [hder1.deriv, hder2.deriv]
  ring

/-- For the Morse curve, r³·u′(r)/2 equals ell = am·Dm·r³·ym(1 − ym). -/
theorem morse_half_r_cubed_slope_eq_ell (r Dm am rm ym ell : ℝ) (hr : 0 < r) (hDm : 0 < Dm) (ham : 0 < am) (hrm : 0 < rm)
    (eym : ym = exp ((-am) * (r - rm))) (eell : ell = am * Dm * r ^ 3 * ym * (1 - ym)) :
    r ^ 3 * deriv (fun r ↦ Dm * ((exp ((-am) * (r - rm))) ^ 2 - 2 * exp ((-am) * (r - rm)))) r / 2 = ell := by
  subst eell eym
  have hder : HasDerivAt (fun r ↦ Dm * ((exp ((-am) * (r - rm))) ^ 2 - 2 * exp ((-am) * (r - rm)))) _ r :=
    (((((hasDerivAt_id' _).sub_const rm).const_mul (-am)).exp.fun_pow 2).fun_sub ((((hasDerivAt_id' _).sub_const rm).const_mul (-am)).exp.const_mul 2)).const_mul Dm
  rw [hder.deriv]
  ring

/-- The derivative of ell with respect to r is ell·(3/r − am) + am²·Dm·r³·ym². -/
theorem morse_ell_deriv (r Dm am rm ym ell : ℝ) (hr : 0 < r) (hDm : 0 < Dm) (ham : 0 < am) (hrm : 0 < rm)
    (eym : ym = exp ((-am) * (r - rm))) (eell : ell = am * Dm * r ^ 3 * ym * (1 - ym)) :
    deriv (fun r ↦ am * Dm * r ^ 3 * exp ((-am) * (r - rm)) * (1 - exp ((-am) * (r - rm)))) r = ell * (3 / r - am) + am ^ 2 * Dm * r ^ 3 * ym ^ 2 := by
  subst eell eym
  have hder : HasDerivAt (fun r ↦ am * Dm * r ^ 3 * exp ((-am) * (r - rm)) * (1 - exp ((-am) * (r - rm)))) _ r :=
    ((((hasDerivAt_id' _).fun_pow 3).const_mul (am * Dm)).fun_mul (((hasDerivAt_id' _).sub_const rm).const_mul (-am)).exp).fun_mul ((((hasDerivAt_id' _).sub_const rm).const_mul (-am)).exp.const_sub 1)
  rw [hder.deriv]
  field_simp
  ring

/-- For pp > 0, the derivative of the volume factor A(xi) with respect to xi at xi = 0, the minimum of the Morse curve, is 1 + 2/pp. -/
theorem volume_factor_slope_at_well_minimum (pp : ℝ) (hpp : 0 < pp) :
    deriv (fun xi ↦ (1 - log (1 - xi) / pp) ^ 2 / (1 - xi)) 0 = 1 + 2 / pp := by
  have hder : HasDerivAt (fun xi ↦ (1 - log (1 - xi) / pp) ^ 2 / (1 - xi)) _ 0 :=
    ((((((hasDerivAt_id' _).const_sub 1).log (by positivity)).div_const pp).const_sub 1).fun_pow 2).fun_div ((hasDerivAt_id' _).const_sub 1) (by positivity)
  rw [hder.deriv]
  simp
  ring

end MorsePairPotentialDerivativesForMetastable
